import Mathlib

/-!
# Transverse motion of a nudged elastic band with central and upwind tangents

A nudged elastic band is a chain of images with spacing hs along a straight valley. The force Fs along the path and the potential's transverse curvature Cs are positive constants; the mobility is 1. To first order, the transverse displacement xⱼ of image j (numbered downhill) has velocity −Cs·xⱼ − Fs·sⱼ. The slope sⱼ is (xⱼ₊₁ − xⱼ₋₁)/(2hs) for the central tangent and (xⱼ − xⱼ₋₁)/hs for the upwind tangent. The continuum limit is ∂x/∂ts + Fs·∂x/∂ys = −Cs·x, with time ts and position ys along the path. For both tangents, a wave with phase q per image has angular frequency (Fs/hs)·sin q. The displacements xa, xb, xc belong, in downhill order, to the three movable images of a five-image band with both ends pinned at x = 0.
-/

open Real

namespace TransverseMotionOfANudgedElastic

/-- The profile x = exp(−Cs·ts)/(1 + (ys − Fs·ts)²), a Lorentzian that moves downhill at speed Fs and decays at rate Cs, satisfies ∂x/∂ts + Fs·∂x/∂ys = −Cs·x at positive ts and ys. -/
theorem drifting_decaying_lorentzian_solves_advection_decay_equation (Fs Cs ts ys : ℝ) (hFs : 0 < Fs) (hCs : 0 < Cs) (hts : 0 < ts) (hys : 0 < ys)
    (hne : 1 + (ys - Fs * ts) ^ 2 ≠ 0) :
    deriv (fun ts ↦ exp ((-Cs) * ts) / (1 + (ys - Fs * ts) ^ 2)) ts + Fs * deriv (fun ys ↦ exp ((-Cs) * ts) / (1 + (ys - Fs * ts) ^ 2)) ys = (-Cs) * exp ((-Cs) * ts) / (1 + (ys - Fs * ts) ^ 2) := by
  have hder1 : HasDerivAt (fun ts ↦ exp ((-Cs) * ts) / (1 + (ys - Fs * ts) ^ 2)) _ ts :=
    ((hasDerivAt_id' _).const_mul (-Cs)).exp.fun_div (((((hasDerivAt_id' _).const_mul Fs).const_sub ys).fun_pow 2).const_add 1) hne
  have hder2 : HasDerivAt (fun ys ↦ exp ((-Cs) * ts) / (1 + (ys - Fs * ts) ^ 2)) _ ys :=
    (hasDerivAt_const _ (exp ((-Cs) * ts))).fun_div ((((hasDerivAt_id' _).sub_const (Fs * ts)).fun_pow 2).const_add 1) hne
  rw [hder1.deriv, hder2.deriv]
  field_simp
  ring

/-- For the angular frequency ω = (Fs/hs)·sin q, the group velocity hs·dω/dq equals Fs·cos q. -/
theorem group_velocity_of_lattice_waves (Fs hs q : ℝ) (hFs : 0 < Fs) (hhs : 0 < hs) :
    hs * deriv (fun q ↦ Fs / hs * sin q) q = Fs * cos q := by
  have hder : HasDerivAt (fun q ↦ Fs / hs * sin q) _ q :=
    (hasDerivAt_id' _).sin.const_mul (Fs / hs)
  rw [hder.deriv]
  field_simp

/-- For the pinned band with three movable images and the central tangent, twice the sum of displacement times velocity, which is the rate of change of xa² + xb² + xc², equals −2Cs·(xa² + xb² + xc²). The force Fs cancels. -/
theorem central_tangent_squared_norm_rate_three_movable_images (Fs Cs hs xa xb xc : ℝ) (hFs : 0 < Fs) (hCs : 0 < Cs) (hhs : 0 < hs) :
    2 * (xa * ((-Cs) * xa - Fs * xb / (2 * hs)) + xb * ((-Cs) * xb - Fs * (xc - xa) / (2 * hs)) + xc * ((-Cs) * xc + Fs * xb / (2 * hs))) = (-2) * Cs * (xa ^ 2 + xb ^ 2 + xc ^ 2) := by
  ring

/-- For the pinned band with three movable images and the upwind tangent, twice the sum of displacement times velocity equals −2Cs·(xa² + xb² + xc²) minus Fs/hs times the sum of the squared displacement differences across the four segments. -/
theorem upwind_tangent_squared_norm_rate_three_movable_images (Fs Cs hs xa xb xc : ℝ) (hFs : 0 < Fs) (hCs : 0 < Cs) (hhs : 0 < hs) :
    2 * (xa * ((-Cs) * xa - Fs * xa / hs) + xb * ((-Cs) * xb - Fs * (xb - xa) / hs) + xc * ((-Cs) * xc - Fs * (xc - xb) / hs)) = (-2) * Cs * (xa ^ 2 + xb ^ 2 + xc ^ 2) - Fs / hs * (xa ^ 2 + (xb - xa) ^ 2 + (xc - xb) ^ 2 + xc ^ 2) := by
  ring

end TransverseMotionOfANudgedElastic
